import Mathlib

/-!
# Kinetic exchange and ionic weight for two electrons on two centres

Two electrons occupy two real, orthonormal, symmetry-equivalent orbitals a and b, one per centre, with fixed nuclei, a frozen core and a spin-independent Hamiltonian. The hopping integral t = h_ab + (aa|ab) is the one-electron coupling plus the hybrid integral. The effective on-site repulsion is U = (aa|aa) − (aa|bb). The neutral singlet couples through the matrix element 2t to the symmetric ionic singlet, which lies U higher.

Diagonalising this 2×2 block gives the following expressions, taken here as hypotheses. Rr = √(U² + 16t²) is the splitting of its two levels. Jk = (Rr − U)/2 is the kinetic exchange, the lowering of the lower singlet by the mixing. wS = (1 − U/Rr)/2 is that singlet's ionic weight, the probability of finding both electrons in the same orbital. Both theorems assume t > 0 and U > 0.
-/

open Real

namespace KineticExchangeAndIonicWeightFor

/-- For positive t and U, the kinetic exchange divided by the level splitting, Jk/Rr, equals the ionic weight wS = (1 − U/Rr)/2. -/
theorem kinetic_exchange_div_splitting_eq_ionic_weight (t U Rr Jk wS : ℝ) (ht : 0 < t) (hU : 0 < U) (eRr : Rr = √(U ^ 2 + 16 * t ^ 2))
    (eJk : Jk = (Rr - U) / 2) (ewS : wS = (1 - U / Rr) / 2) :
    Jk / Rr = wS := by
  subst ewS eJk eRr
  field_simp

/-- For positive t and U, the hopping contribution −2·Jk·(1 − wS) and the repulsion cost U·wS of the ionic admixture add up to −Jk, the energy shift of the lower singlet. -/
theorem hopping_gain_plus_repulsion_cost_eq_neg_kinetic_exchange (t U Rr Jk wS : ℝ) (ht : 0 < t) (hU : 0 < U) (eRr : Rr = √(U ^ 2 + 16 * t ^ 2))
    (eJk : Jk = (Rr - U) / 2) (ewS : wS = (1 - U / Rr) / 2) :
    (-2) * Jk * (1 - wS) + U * wS = -Jk := by
  subst ewS eJk eRr
  field_simp
  ring

end KineticExchangeAndIonicWeightFor
